import Mathlib

/-!
# DFT+U correction for an electron trap with a parabolic energy curve

An electron trap with fixed ions holds q + w electrons. Here q stands for a whole number (the theorems allow any real q) and w for the occupation, physically between 0 and 1, of the orbital being filled. An approximate density functional is assumed to give the uncorrected energy E(n) = c0 + c1·n + K·n²/2 at electron number n, with constant term c0, linear coefficient c1 and constant curvature K = d²E/dn² > 0. DFT+U adds (U/2)·w·(1 − w), with constant U > 0, giving the corrected energy. The symbol chord is the linear interpolation (1 − w)·E(q) + w·E(q + 1). For two identical, uncoupled traps, whose energies add, upper is the corrected energy of the trap holding q + w electrons. The symbol x stands for the result of counting the electrons on a trap, minus q.
-/

open Real

namespace DftUCorrectionForAnElectron

/-- For w > 0, the uncorrected energy E(q + w) equals the chord through E(q) and E(q + 1) minus (K/2)·w·(1 − w). -/
theorem uncorrected_energy_eq_chord_sub_quadratic (w K c0 c1 q chord : ℝ) (hw : 0 < w) (hK : 0 < K)
    (echord : chord = (1 - w) * (c0 + c1 * q + K * q ^ 2 / 2) + w * (c0 + c1 * (q + 1) + K * (q + 1) ^ 2 / 2)) :
    c0 + c1 * (q + w) + K * (q + w) ^ 2 / 2 = chord - K / 2 * w * (1 - w) := by
  subst echord
  ring

/-- At w = 0, where the orbital is empty, the corrected energy equals the uncorrected energy E(q). -/
theorem energy_unchanged_at_empty_orbital (K U c0 c1 q : ℝ) (hK : 0 < K) (hU : 0 < U) :
    c0 + c1 * (q + 0) + K * (q + 0) ^ 2 / 2 + U / 2 * 0 * (1 - 0) = c0 + c1 * q + K * q ^ 2 / 2 := by
  ring

/-- At w = 1, where the orbital is full, the corrected energy equals the uncorrected energy E(q + 1). -/
theorem energy_unchanged_at_full_orbital (K U c0 c1 q : ℝ) (hK : 0 < K) (hU : 0 < U) :
    c0 + c1 * (q + 1) + K * (q + 1) ^ 2 / 2 + U / 2 * 1 * (1 - 1) = c0 + c1 * (q + 1) + K * (q + 1) ^ 2 / 2 := by
  ring

/-- For positive x and w, the squared deviation (x − w)² of the shifted electron count x from the occupation w equals x·(x − 1) + (1 − 2w)·x + w². -/
theorem squared_count_deviation_expansion (w x : ℝ) (hw : 0 < w) (hx : 0 < x) :
    (x - w) ^ 2 = x * (x - 1) + (1 - 2 * w) * x + w ^ 2 := by
  ring

/-- For w > 0, the corrected energies of two traps holding q + w and q + 1 − w electrons, each with the correction (U/2)·w·(1 − w), add up to E(q) + E(q + 1) + (U − K)·w·(1 − w). -/
theorem pair_energy_eq_integer_energies_add_quadratic (w K U c0 c1 q upper : ℝ) (hw : 0 < w) (hK : 0 < K) (hU : 0 < U)
    (eupper : upper = c0 + c1 * (q + w) + K * (q + w) ^ 2 / 2 + U / 2 * w * (1 - w)) :
    upper + (c0 + c1 * (q + 1 - w) + K * (q + 1 - w) ^ 2 / 2) + U / 2 * w * (1 - w) = c0 + c1 * q + K * q ^ 2 / 2 + (c0 + c1 * (q + 1) + K * (q + 1) ^ 2 / 2) + (U - K) * w * (1 - w) := by
  subst eupper
  ring

/-- The uncorrected energies at q, q + 1/2 and q + 1 give the curvature as K = 4·[E(q) + E(q + 1) − 2·E(q + 1/2)]. -/
theorem curvature_from_three_energies (K c0 c1 q : ℝ) (hK : 0 < K) :
    4 * (c0 + c1 * q + K * q ^ 2 / 2 + (c0 + c1 * (q + 1) + K * (q + 1) ^ 2 / 2) - 2 * (c0 + c1 * (q + 1 / 2) + K * (q + 1 / 2) ^ 2 / 2)) = K := by
  ring

end DftUCorrectionForAnElectron
